import Mathlib

/-!
# Composition and strain of InGaAs on InP from two Raman lines

An InₓGa₁₋ₓAs layer on InP has indium fraction x and in-plane strain e, positive in tension and measured from the unstrained alloy of equal composition. D1 and D2 are the wavenumber shifts of the GaAs-like and InAs-like LO Raman lines from their values at x = 0, e = 0. They are assumed linear: D1 = a1·x + b1·e and D2 = a2·x + b2·e. Thus a1, a2 are shifts per unit x at fixed strain, and b1, b2 are shifts per unit strain at fixed x. Dt is the determinant a1·b2 − a2·b1, and u is a known value of e. For a layer coherent with the substrate, the model takes e = −kap·(x − x₀), with constant kap and lattice-matched fraction x₀. The shifts then vary with x with slopes a1 − kap·b1 and a2 − kap·b2.
-/

open Real

namespace CompositionAndStrainOfIngaasOn

/-- The squared determinant equals the product of the squared lengths of the coefficient vectors (a1, a2) and (b1, b2), minus the square of their dot product. -/
theorem determinant_sq_lagrange_identity (a1 a2 b1 b2 Dt : ℝ) (eDt : Dt = a1 * b2 - a2 * b1) :
    Dt ^ 2 = (a1 ^ 2 + a2 ^ 2) * (b1 ^ 2 + b2 ^ 2) - (a1 * b1 + a2 * b2) ^ 2 := by
  subst eDt
  ring

/-- For known strain u and a1² + a2² ≠ 0, the sum of the squared residuals of the two line shifts has zero derivative with respect to the indium fraction at x = [a1·(D1 − b1·u) + a2·(D2 − b2·u)]/(a1² + a2²). -/
theorem squared_residuals_stationary_at_known_strain_estimate (a1 a2 b1 b2 D1 D2 u : ℝ) (hne : a1 ^ 2 + a2 ^ 2 ≠ 0) :
    deriv (fun x ↦ (D1 - a1 * x - b1 * u) ^ 2 + (D2 - a2 * x - b2 * u) ^ 2) ((a1 * (D1 - b1 * u) + a2 * (D2 - b2 * u)) / (a1 ^ 2 + a2 ^ 2)) = 0 := by
  have hder : HasDerivAt (fun x ↦ (D1 - a1 * x - b1 * u) ^ 2 + (D2 - a2 * x - b2 * u) ^ 2) _ ((a1 * (D1 - b1 * u) + a2 * (D2 - b2 * u)) / (a1 ^ 2 + a2 ^ 2)) :=
    (((((hasDerivAt_id' _).const_mul a1).const_sub D1).sub_const (b1 * u)).fun_pow 2).fun_add (((((hasDerivAt_id' _).const_mul a2).const_sub D2).sub_const (b2 * u)).fun_pow 2)
  rw [hder.deriv]
  field_simp
  ring

/-- Replacing the composition coefficients a1 and a2 by the slopes a1 − kap·b1 and a2 − kap·b2 of a coherent layer leaves their determinant with the strain coefficients (b1, b2) equal to Dt. -/
theorem determinant_unchanged_by_coherent_slopes (a1 a2 b1 b2 kap Dt : ℝ) (eDt : Dt = a1 * b2 - a2 * b1) :
    (a1 - kap * b1) * b2 - (a2 - kap * b2) * b1 = Dt := by
  subst eDt
  ring

end CompositionAndStrainOfIngaasOn
